import Mathlib

/-!
# Extra displacement from charge stored uniformly in a cylindrical trapping layer

A gate-all-around transistor has an infinitely long cylindrical channel wrapped in coaxial tunnel oxide, trapping layer, blocking oxide and gate. Stored charge fills the trapping layer with uniform density p, taken positive here. The layer has inner radius a and thickness t; r is the distance from the axis, and s = r − a is the distance outward from the layer's inner face.

At equal channel surface potential, Gauss's law gives the extra radial displacement due to the stored charge: ΔD = (p/2)(r − a²/r) in the trapping layer and ΔD = p((a + t)² − a²)/(2r) in the blocking oxide. In a flat stack of equal density and thicknesses, the corresponding values are p·s and p·t; p cancels in the ratios of cylindrical to flat values. The threshold voltage shift is minus the radial integral of ΔD divided by the permittivity.
-/

open Real

namespace ExtraDisplacementFromChargeStoredUniformly

/-- The extra displacement in the trapping layer, ΔD = (p/2)(r − a²/r), satisfies the differential form of Gauss's law in cylindrical symmetry: (1/r) d(r·ΔD)/dr = p. -/
theorem trapping_layer_displacement_satisfies_gauss_law (r a p : ℝ) (hr : 0 < r) (ha : 0 < a) (hp : 0 < p) :
    deriv (fun r ↦ r * p / 2 * (r - a ^ 2 / r)) r / r = p := by
  have hder : HasDerivAt (fun r ↦ r * p / 2 * (r - a ^ 2 / r)) _ r :=
    (((hasDerivAt_id' _).mul_const p).div_const 2).fun_mul ((hasDerivAt_id' _).fun_sub ((hasDerivAt_const _ (a ^ 2)).fun_div (hasDerivAt_id' _) (by positivity)))
  rw [hder.deriv]
  field_simp
  ring

/-- In the trapping layer, at distance s from its inner face, the ratio of the cylindrical extra displacement to the flat value p·s equals 1 − s/(2(a + s)). -/
theorem cylinder_to_flat_displacement_ratio_in_trapping_layer (s a : ℝ) (hs : 0 < s) (ha : 0 < a) :
    (a + s - a ^ 2 / (a + s)) / (2 * s) = 1 - s / (2 * (a + s)) := by
  field_simp
  ring

/-- In the blocking oxide, at distance s from the inner face of the trapping layer, the ratio of the cylindrical extra displacement to the flat value p·t equals 1 − (s − t/2)/(a + s). -/
theorem cylinder_to_flat_displacement_ratio_in_blocking_oxide (s a t : ℝ) (hs : 0 < s) (ha : 0 < a) (ht : 0 < t) :
    ((a + t) ^ 2 - a ^ 2) / (2 * (a + s) * t) = 1 - (s - t / 2) / (a + s) := by
  field_simp
  ring

end ExtraDisplacementFromChargeStoredUniformly
